import Mathlib

/-!
# Missed-event bias of telegraph-noise dwell times

A trap switches a transistor's current between high and low levels. Its sojourns are independent and exponentially distributed, with means sH (high) and sL (low). Sojourns shorter than the dead time sd are missed, so a low sojourn is resolved with probability p = exp(−sd/sL). An apparent high dwell opens with a resolved high sojourn and lasts until the next resolved low sojourn starts. Its mean, (sH+sL)·exp(sd/sL)−sL, and the Laplace transform Φ(w) of its length distribution, with Laplace variable w, are taken as given.

In the flux description, an output switches once the trap has stayed in the opposite level for an uninterrupted time sd. Here sJ is the stationary probability flux of these switches in each direction, a is the age of the current sojourn, and u(a) is the probability density in age for high output with the trap low.
-/

open Real

namespace MissedEventBiasOfTelegraphNoise

/-- Let g = (1 − p·exp(−w·sd))/(1 + w·sL) be the factor contributed by a missed low sojourn. For w > 0 and nonzero denominators, the transform Φ(w) = p·exp(−w·sd)/(1 + w·sH − g) equals p·exp(−w·sd)·(1 + w·sL)/((1 + w·sH)(1 + w·sL) − 1 + p·exp(−w·sd)). -/
theorem dwell_laplace_transform_closed_form (sH sL sd w : ℝ) (hsH : 0 < sH) (hsL : 0 < sL) (hsd : 0 < sd) (hw : 0 < w)
    (hne : 1 + w * sH - (1 - exp ((-sd) / sL) * exp ((-w) * sd)) / (1 + w * sL) ≠ 0)
    (hne1 : (1 + w * sH) * (1 + w * sL) - 1 + exp ((-sd) / sL) * exp ((-w) * sd) ≠ 0) :
    exp ((-sd) / sL) * exp ((-w) * sd) / (1 + w * sH - (1 - exp ((-sd) / sL) * exp ((-w) * sd)) / (1 + w * sL)) = exp ((-sd) / sL) * exp ((-w) * sd) * (1 + w * sL) / ((1 + w * sH) * (1 + w * sL) - 1 + exp ((-sd) / sL) * exp ((-w) * sd)) := by
  field_simp
  ring

/-- The closed form of the Laplace transform of the apparent high dwell, with its denominator nonzero, satisfies the normalisation Φ(0) = 1. -/
theorem dwell_laplace_transform_eq_one_at_zero (sH sL sd : ℝ) (hsH : 0 < sH) (hsL : 0 < sL) (hsd : 0 < sd)
    (hne : (1 + 0 * sH) * (1 + 0 * sL) - 1 + exp ((-sd) / sL) * exp ((-0) * sd) ≠ 0) :
    exp ((-sd) / sL) * exp ((-0) * sd) * (1 + 0 * sL) / ((1 + 0 * sH) * (1 + 0 * sL) - 1 + exp ((-sd) / sL) * exp ((-0) * sd)) = 1 := by
  field_simp
  ring

/-- For a > 0, the function u(a) = sJ·exp((sd − a)/sL) satisfies the stationary balance equation du/da = −u/sL. -/
theorem age_density_satisfies_stationary_balance (sL sd sJ a : ℝ) (hsL : 0 < sL) (hsd : 0 < sd) (hsJ : 0 < sJ) (ha : 0 < a) :
    deriv (fun a ↦ sJ * exp ((sd - a) / sL)) a = (-sJ) * exp ((sd - a) / sL) / sL := by
  have hder : HasDerivAt (fun a ↦ sJ * exp ((sd - a) / sL)) _ a :=
    (((hasDerivAt_id' _).const_sub sd).div_const sL).exp.const_mul sJ
  rw [hder.deriv]
  ring

/-- The mean apparent high dwell (sH + sL)·exp(sd/sL) − sL exceeds the true mean sH by (sH + sL)·(exp(sd/sL) − 1). -/
theorem high_dwell_bias_factorization (sH sL sd : ℝ) (hsH : 0 < sH) (hsL : 0 < sL) (hsd : 0 < sd) :
    (sH + sL) * exp (sd / sL) - sL - sH = (sH + sL) * (exp (sd / sL) - 1) := by
  ring

end MissedEventBiasOfTelegraphNoise
